import Mathlib

/-!
# Tension and bending rigidity of a triangular monolayer from its vertical force constants

A flat triangular lattice has one atom of mass m per cell, lattice constant a and area per atom Sa. Forces reach the first two shells, at distances a and √3·a, with vertical force constants g₁ and g₂. The first theorem takes exp(−r) as the energy of a pair at distance r, in dimensionless units; s scales all lengths in the plane.

In the others, eK and eM are the out-of-plane phonon energies at the zone corner K and the edge midpoint M. They give g₁ = (m/ħ²)·eK²/9 and g₂ = (m/ħ²)·(eM²/8 − eK²/9). At small wave number q, the branch obeys ρω² = σq² + κq⁴ + …, with areal density ρ, tension σ and bending rigidity κ. Here fs = ħ²σ/(√3·m) and fk = 16ħ²κ/(√3·m·a²).
-/

open Real

namespace TensionAndBendingRigidityOfA

/-- For the pair energy exp(−r), the derivative of the energy per atom with respect to the scale factor s at s = 1, divided by twice the area per atom, equals √3·(g₁ + 3g₂). Here g₁ and g₂ are the slope of the pair energy divided by the distance, at the first and second shell. -/
theorem tension_eq_force_constant_sum_for_exponential_pair_energy (a Sa : ℝ) (ha : 0 < a) (eSa : Sa = √3 * a ^ 2 / 2) :
    deriv (fun s ↦ 3 * exp ((-a) * s) + 3 * exp ((-√3) * a * s)) 1 / (2 * Sa) = √3 * ((-exp (-a)) / a - 3 * exp ((-√3) * a) / (√3 * a)) := by
  subst eSa
  have hder : HasDerivAt (fun s ↦ 3 * exp ((-a) * s) + 3 * exp ((-√3) * a * s)) _ 1 :=
    (((hasDerivAt_id' _).const_mul (-a)).exp.const_mul 3).fun_add (((hasDerivAt_id' _).const_mul ((-√3) * a)).exp.const_mul 3)
  rw [hder.deriv]
  grind

/-- The scaled tension 3eM²/8 − 2eK²/9 equals g₁ + 3g₂, with both force constants in units of m/ħ² and written in terms of the phonon energies at K and M. -/
theorem scaled_tension_eq_g1_add_three_g2 (eK eM fs : ℝ) (heK : 0 < eK) (heM : 0 < eM) (efs : fs = 3 * eM ^ 2 / 8 - 2 * eK ^ 2 / 9) :
    fs = eK ^ 2 / 9 + 3 * (eM ^ 2 / 8 - eK ^ 2 / 9) := by
  subst efs
  ring

/-- The scaled bending rigidity 8eK²/9 − 9eM²/8 equals −(g₁ + 9g₂), with both force constants in units of m/ħ² and written in terms of the phonon energies at K and M. -/
theorem scaled_bending_rigidity_eq_neg_g1_add_nine_g2 (eK eM fk : ℝ) (heK : 0 < eK) (heM : 0 < eM) (efk : fk = 8 * eK ^ 2 / 9 - 9 * eM ^ 2 / 8) :
    fk = -(eK ^ 2 / 9 + 9 * (eM ^ 2 / 8 - eK ^ 2 / 9)) := by
  subst efk
  ring

end TensionAndBendingRigidityOfA
